import Mathlib

/-!
# Thermal drift of a small conducting sphere in a rarefied gas

A sphere of radius a, much smaller than the mean free path, drifts at velocity v along z in a gas with temperature gradient T′ = dT/dz. To first order in T′, its surface temperature is T(1 + τ cos θ), with θ measured from +z. A fraction s of the molecules is reflected diffusely at the local surface temperature, the rest specularly; rotational heat exchange is omitted.

The gas has pressure p, kinematic viscosity ν and molecular mass m; w = √(2kT/m), and κp is the conductivity of the particle. B = spwa/(√π κp T), and gb = B/(1 + B). With b = −3νT′/(Tw), uf is v/(wb) and tf is τ/b. Hf is v divided by −3νT′/(4T), the drift velocity for purely specular reflection.
-/

open Real

namespace ThermalDriftOfASmallConducting

/-- For the given drift velocity and surface temperature variation, the heat conducted through the particle matches the heat it exchanges with the gas. -/
theorem surface_temperature_satisfies_heat_balance (s B gb Hf uf tf : ℝ) (hs : 0 < s) (hB : 0 < B) (egb : gb = B / (1 + B))
    (eHf : Hf = (1 + 5 * π * s * gb / 32) / (1 + π * s / 8 + π * s * gb / 64))
    (euf : uf = Hf / 4) (etf : tf = √π * gb * (uf / 4 - 5 / 8)) :
    tf / (√π * B) = (-5) / 8 + uf / 4 - tf / √π := by
  subst etf euf eHf egb
  field_simp
  ring

/-- At the given drift velocity, the drag and the recoil force from the uneven surface temperature together cancel the force that the temperature gradient in the gas exerts on the sphere. -/
theorem drift_velocity_satisfies_force_balance (s B gb Hf uf tf : ℝ) (hs : 0 < s) (hB : 0 < B) (egb : gb = B / (1 + B))
    (eHf : Hf = (1 + 5 * π * s * gb / 32) / (1 + π * s / 8 + π * s * gb / 64))
    (euf : uf = Hf / 4) (etf : tf = √π * gb * (uf / 4 - 5 / 8)) :
    16 * √π / 3 * (1 + π * s / 8) * uf + π * s / 3 * tf = 4 * √π / 3 := by
  subst etf euf eHf egb
  field_simp
  ring

end ThermalDriftOfASmallConducting
